import Mathlib

/-!
# Cantilever stiffness from its resonance in a gas with coating and support loss

A uniform slender cantilever (width b, length L) vibrates with small amplitude in its fundamental mode, at angular frequency ω, in a gas of density ρ. Its end-load stiffness is kk = D·qf, where qf is the quality factor due to the gas alone and D = 0.1906·ρb²LΓᵢω², with Γᵢ the imaginary part of the hydrodynamic function at ω. Coating and support losses give the vacuum quality factor qz; kk and qz are independent of pressure. Losses per cycle add, so the measured quality factor Q obeys 1/Q = 1/qf + 1/qz = 1/qz + D/kk. The symbols da and db are the values of D at a low and a high pressure. Using Q in place of qf gives the wrong stiffness D·Q, whose relative error is Q/qf − 1. These relations are premises; the theorems are algebraic steps from them.
-/

open Real

namespace CantileverStiffnessFromItsResonanceIn

/-- With 1/Q = 1/qz + D/kk at two pressures, the difference db − da divided by the difference of the two values of 1/Q equals the stiffness kk, provided the latter difference is nonzero. -/
theorem stiffness_from_readings_at_two_pressures (qz kk da db : ℝ) (hqz : 0 < qz) (hkk : 0 < kk) (hda : 0 < da) (hdb : 0 < db)
    (hne : 1 / qz + db / kk - (1 / qz + da / kk) ≠ 0) :
    (db - da) / (1 / qz + db / kk - (1 / qz + da / kk)) = kk := by
  grind

/-- For the total quality factor Q = 1/(1/qf + 1/qz), the ratio Q/qz, which is the share of the loss occurring outside the gas, equals qf/(qf + qz). -/
theorem share_of_loss_outside_the_gas (qf qz : ℝ) (hqf : 0 < qf) (hqz : 0 < qz) :
    1 / (1 / qf + 1 / qz) / qz = qf / (qf + qz) := by
  field_simp
  ring

/-- For Q = 1/(1/qf + 1/qz), the relative error Q/qf − 1 of the stiffness obtained by using Q in place of qf equals −qf/(qf + qz). -/
theorem relative_stiffness_error_from_total_quality_factor (qf qz : ℝ) (hqf : 0 < qf) (hqz : 0 < qz) :
    1 / (1 / qf + 1 / qz) / qf - 1 = (-qf) / (qf + qz) := by
  field_simp
  ring

end CantileverStiffnessFromItsResonanceIn
